import Mathlib

/-!
# Silicon burial and desorption on a growing GaN surface

Silicon sticks to a growing GaN surface at a flux f (atoms per area and time) and enters a well-mixed layer of thickness w. It either desorbs irreversibly with first-order rate constant k or is buried by growth at rate g. The crystal inherits the layer's concentration, without diffusion; f, w and k are independent of g. The number n of atoms per area in the layer, initially n0, thus obeys dn/dt = f − (k + g/w)n in time t, with relaxation time τ = 1/(k + g/w).

The steady concentration is C = f/(g + u), where u = wk is the growth rate at which burial equals desorption. The buried fraction is η = Cg/f = g/(g + u). Two runs have growth rates g1 and g2. Heating at fixed f, w and g multiplies k, hence u, by s. All variables are positive.
-/

open Real

namespace SiliconBurialAndDesorptionOnA

/-- The function n(t) = fτ + (n0 − fτ)·exp(−t/τ), with 1/τ = k + g/w, satisfies the silicon balance dn/dt = f − (k + g/w)n for t > 0. -/
theorem layer_population_solves_balance_equation (f g w k t n0 : ℝ) (hf : 0 < f) (hg : 0 < g) (hw : 0 < w) (hk : 0 < k) (ht : 0 < t)
    (hn0 : 0 < n0) :
    deriv (fun t ↦ f / (k + g / w) + (n0 - f / (k + g / w)) * exp ((-(k + g / w)) * t)) t = f - (k + g / w) * (f / (k + g / w) + (n0 - f / (k + g / w)) * exp ((-(k + g / w)) * t)) := by
  have hder : HasDerivAt (fun t ↦ f / (k + g / w) + (n0 - f / (k + g / w)) * exp ((-(k + g / w)) * t)) _ t :=
    (((hasDerivAt_id' _).const_mul (-(k + g / w))).exp.const_mul (n0 - f / (k + g / w))).const_add (f / (k + g / w))
  rw [hder.deriv]
  field_simp
  ring

/-- The function n(t) = fτ + (n0 − fτ)·exp(−t/τ) takes the value n0 at t = 0. -/
theorem layer_population_initial_value (f g w k n0 : ℝ) (hf : 0 < f) (hg : 0 < g) (hw : 0 < w) (hk : 0 < k) (hn0 : 0 < n0) :
    f / (k + g / w) + (n0 - f / (k + g / w)) * exp ((-(k + g / w)) * 0) = n0 := by
  norm_num

/-- The thickness gτ grown in one relaxation time equals wg/(g + wk). -/
theorem thickness_grown_in_one_relaxation_time (g w k : ℝ) (hg : 0 < g) (hw : 0 < w) (hk : 0 < k) :
    g / (k + g / w) = w * g / (g + w * k) := by
  field_simp
  ring

/-- For the steady concentration C = f/(g + wk), the negative log–log slope −g·d(ln C)/dg equals the buried fraction g/(g + wk). -/
theorem buried_fraction_eq_neg_log_log_slope (f g w k : ℝ) (hf : 0 < f) (hg : 0 < g) (hw : 0 < w) (hk : 0 < k) :
    (-g) * deriv (fun g ↦ log (f / (g + w * k))) g = g / (g + w * k) := by
  have hder : HasDerivAt (fun g ↦ log (f / (g + w * k))) _ g :=
    ((hasDerivAt_const _ f).fun_div ((hasDerivAt_id' _).add_const (w * k)) (by positivity)).log (by positivity)
  rw [hder.deriv]
  field_simp
  ring

/-- For two runs with the same f and u and steady concentrations C₁ = f/(g1 + u) and C₂ = f/(g2 + u), the difference of the buried fluxes, C₂·g2 − C₁·g1, equals u(C₁ − C₂). -/
theorem buried_flux_difference_of_two_runs (f u g1 g2 : ℝ) (hf : 0 < f) (hu : 0 < u) (hg1 : 0 < g1) (hg2 : 0 < g2) :
    g2 * f / (g2 + u) - g1 * f / (g1 + u) = u * (f / (g1 + u) - f / (g2 + u)) := by
  field_simp
  ring

/-- The ratio (g + u)/(g + su) of the steady concentration after heating to that before equals 1/(η + s(1 − η)), where η = g/(g + u) is the buried fraction before heating and the denominator η + s(1 − η) is taken to be nonzero. -/
theorem concentration_ratio_on_heating_from_buried_fraction (g u s : ℝ) (hg : 0 < g) (hu : 0 < u) (hs : 0 < s)
    (hne : g / (g + u) + s * (1 - g / (g + u)) ≠ 0) :
    (g + u) / (g + s * u) = 1 / (g / (g + u) + s * (1 - g / (g + u))) := by
  grind

end SiliconBurialAndDesorptionOnA
